import Mathlib

/-!
# Leakage through two subthreshold segments in series in an EEPROM cell

An EEPROM cell has a storage segment (at the grounded source) and a select segment (at the drain) in series, both below threshold, with barriers independent of electron charge and drain bias. Each carries I = A[exp(−v₁) − exp(−v₂)], where v₁, v₂ are the quasi-Fermi potentials at its source and drain ends in units of the thermal voltage kT/q. u is the drain bias in these units, r = A_select/A_storage, and the node between the segments lies at w = ln[(1 + r)/(1 + r exp(−u))].

In the derivative theorem the variable t is 1/r. In the body-effect theorem t is instead kT/q, g the gate voltage, y the select threshold, z the node voltage wt, and m the slope factor (the channel potential rises 1/m volt per gate volt); a uniform select segment has A ∝ exp[(g − y)/(mt)].
-/

open Real

namespace LeakageThroughTwoSubthresholdSegmentsIn

/-- With the node value exp(−w) = (1 + r exp(−u))/(1 + r), the storage segment's current in units of A_select, (1 − exp(−w))/r, equals (1 − exp(−u))/(1 + r). -/
theorem storage_segment_current_at_node_value (r u : ℝ) (hr : 0 < r) (hu : 0 < u) :
    (1 - (1 + r * exp (-u)) / (1 + r)) / r = (1 - exp (-u)) / (1 + r) := by
  field_simp
  ring

/-- With the same node value, the select segment's current in units of A_select, exp(−w) − exp(−u), also equals (1 − exp(−u))/(1 + r). -/
theorem select_segment_current_at_node_value (r u : ℝ) (hr : 0 < r) (hu : 0 < u) :
    (1 + r * exp (-u)) / (1 + r) - exp (-u) = (1 - exp (-u)) / (1 + r) := by
  field_simp
  ring

/-- The node potential written in terms of t = 1/r, w = ln[(t + 1)/(t + exp(−u))], has the derivative −(exp(u) − 1) with respect to t at t = 0. -/
theorem node_potential_derivative_in_inverse_ratio_at_zero (u : ℝ) (hu : 0 < u) (hne : 0 + exp (-u) ≠ 0) :
    deriv (fun t ↦ log ((t + 1) / (t + exp (-u)))) 0 = -(exp u - 1) := by
  have hder : HasDerivAt (fun t ↦ log ((t + 1) / (t + exp (-u)))) _ 0 :=
    (((hasDerivAt_id' _).add_const 1).fun_div ((hasDerivAt_id' _).add_const (exp (-u))) (by positivity)).log (by positivity)
  rw [hder.deriv]
  simp only [Real.exp_add, Real.exp_sub, Real.exp_neg]
  field_simp
  ring

/-- The exponent (g − y)/(mt) − z/t at the select segment's source end equals the exponent formed with the gate-to-source voltage g − z and a threshold raised from y by (m − 1)z. -/
theorem select_exponent_in_body_effect_form (t z y g m : ℝ) (ht : 0 < t) (hz : 0 < z) (hy : 0 < y) (hg : 0 < g) (hm : 0 < m) :
    (g - y) / (m * t) - z / t = (g - z - y - (m - 1) * z) / (m * t) := by
  field_simp
  ring

end LeakageThroughTwoSubthresholdSegmentsIn
